import Mathlib

/-!
# Sinai diffusion of a dislocation kink: steps towards the Golosov–Kesten law

A dislocation kink diffuses in a random SiGe alloy. Its energy, in units of kT, is modelled as Brownian motion in position, with mean gradient −f (from stress) and variance sg² per unit length. Let G = ln(t/t₀), with t the observation time and t₀ a microscopic time. The scaled potential is this energy divided by G; x is the scaled position, corresponding to physical position G²x/sg².

At zero stress, a trial follows the scaled potential from 0 until it reaches eps (success) or −1 (failure). With p the Laplace variable for scaled length and sv = √(2p), the success transform, averaging exp(−p·length) with failures counted as zero, is sinh(sv)/sinh(sv(1+eps)). The distance between neighbouring main extrema of the potential has transform L = 1/cosh√(2p). The kink's limiting position density has half-line transform (1 − L)/(2p).
-/

open Real

namespace SinaiDiffusionOfADislocationKink

/-- The mean energy drop over the physical distance G²x/sg², divided by G, equals μGx/2, where μ = 2f/sg² is the ratio of drive to disorder. -/
theorem scaled_potential_mean_drop (x f sg G : ℝ) (hx : 0 < x) (hf : 0 < f) (hsg : 0 < sg) (hG : 0 < G) :
    f * (G ^ 2 * x / sg ^ 2) / G = 2 * f / sg ^ 2 * G * x / 2 := by
  field_simp

/-- The derivative of the success transform sinh(sv)/sinh(sv(1+eps)) with respect to the threshold eps, taken at eps = 0, is −sv·coth(sv). -/
theorem success_transform_first_order_decrease (sv : ℝ) (hsv : 0 < sv) (hne : sinh (sv * (1 + 0)) ≠ 0) :
    -deriv (fun eps ↦ sinh (sv * (1 + 0)) / sinh (sv * (1 + eps))) 0 = sv * cosh sv / sinh sv := by
  have hder : HasDerivAt (fun eps ↦ sinh (sv * (1 + 0)) / sinh (sv * (1 + eps))) _ 0 :=
    (hasDerivAt_const _ (sinh (sv * (1 + 0)))).fun_div (((hasDerivAt_id' _).const_add 1).const_mul sv).sinh (by positivity)
  rw [hder.deriv]
  field_simp
  ring

/-- Inserting the cubic 1 − p + 5p²/6 − 61p³/90, the truncated series of L, in place of L in the position density's transform (1 − L)/(2p) gives 1/2 − 5p/12 + 61p²/180. -/
theorem position_density_transform_from_truncated_series (p : ℝ) (hp : 0 < p) :
    (1 - (1 - p + 5 * p ^ 2 / 6 - 61 * p ^ 3 / 90)) / (2 * p) = 1 / 2 - 5 * p / 12 + 61 * p ^ 2 / 180 := by
  field_simp
  ring

end SinaiDiffusionOfADislocationKink
